import Mathlib

/-!
# Matthiessen's rule for two energies and the filling of a two-dimensional electron gas

Two scattering mechanisms act on the electrons of a two-dimensional gas, and their relaxation rates add at each energy. The current is carried at two energies with weights P and 1 − P. The relaxation times are a1 and a2 for mechanism 1 alone, and b1 and b2 for mechanism 2 alone, at the first and second energy respectively. Their weighted averages are av1 for mechanism 1 and avb for mechanism 2; avtot is the weighted average of the relaxation time with both mechanisms present. Matthiessen's rule gives the time av1·avb/(av1 + avb).

For the filling of one subband with a constant density of states D, x is the Fermi energy, measured from the subband edge, divided by k_BT. The electron density per area is D·k_BT·log(1 + exp x).
-/

open Real

namespace MatthiessenSRuleForTwoEnergies

/-- The relaxation time from Matthiessen's rule minus the average relaxation time with both mechanisms present equals P(1 − P)(a1·b2 − a2·b1)² / [(a1 + b1)(a2 + b2)(av1 + avb)]. -/
theorem matthiessen_time_sub_average_time_two_energies (a1 a2 b1 b2 P av1 avb avtot : ℝ) (ha1 : 0 < a1) (ha2 : 0 < a2) (hb1 : 0 < b1)
    (hb2 : 0 < b2) (hP : 0 < P) (hne : av1 + avb ≠ 0)
    (hne1 : (a1 + b1) * (a2 + b2) * (av1 + avb) ≠ 0) (eav1 : av1 = P * a1 + (1 - P) * a2)
    (eavb : avb = P * b1 + (1 - P) * b2)
    (eavtot : avtot = P * a1 * b1 / (a1 + b1) + (1 - P) * a2 * b2 / (a2 + b2)) :
    av1 * avb / (av1 + avb) - avtot = P * (1 - P) * (a1 * b2 - a2 * b1) ^ 2 / ((a1 + b1) * (a2 + b2) * (av1 + avb)) := by
  subst eavtot eavb eav1
  field_simp
  ring

/-- For positive x, the derivative with respect to x of the electron density in units of D·k_BT is 1/(1 + exp(−x)). -/
theorem deriv_reduced_density_wrt_reduced_fermi_energy (x : ℝ) (hx : 0 < x) :
    deriv (fun x ↦ log (1 + exp x)) x = 1 / (1 + exp (-x)) := by
  have hder : HasDerivAt (fun x ↦ log (1 + exp x)) _ x :=
    ((hasDerivAt_id' _).exp.const_add 1).log (by positivity)
  rw [hder.deriv]
  simp only [Real.exp_add, Real.exp_sub, Real.exp_neg]
  field_simp
  ring

end MatthiessenSRuleForTwoEnergies
